import Mathlib

/-!
# Donor diffusivity with degenerate electrons: the first correction to Boltzmann statistics

A donor diffuses in a uniformly doped semiconductor by pairing with neutral, singly negative and doubly negative defects, all dilute and in local equilibrium. Here r = n/nᵢ is the electron density relative to the undoped crystal, and P0, P1, P2 are the three defects' contributions to the diffusivity at r = 1. The diffusivity is D = P0 + P1·λ + P2·λ², where λ is the electron fugacity relative to the undoped crystal. Boltzmann statistics gives λ = r and D_B = P0 + P1·r + P2·r². Fermi–Dirac statistics gives λ = r·exp(s). For a parabolic conduction band unshifted by doping, with effective density of states N_c, the degeneracy exponent is, to first order, s = bb·(r − 1), where bb = nᵢ/(√8·N_c). These expressions are taken as premises, and r, P0, P1, P2, bb are positive.
-/

open Real

namespace DonorDiffusivityWithDegenerateElectronsThe

/-- The derivative of D = P0 + P1·r·exp(s) + P2·r²·exp(2s) with respect to the degeneracy exponent s, at s = 0 and fixed r, divided by D_B, equals m = (P1·r + 2·P2·r²)/D_B. This is the mean of the defect charge magnitudes 0, 1, 2, weighted by their shares of D_B. -/
theorem relative_diffusivity_slope_eq_mean_defect_charge (r P0 P1 P2 : ℝ) (hr : 0 < r) (hP0 : 0 < P0) (hP1 : 0 < P1) (hP2 : 0 < P2) :
    deriv (fun s ↦ P0 + P1 * r * exp s + P2 * r ^ 2 * exp (2 * s)) 0 / (P0 + P1 * r + P2 * r ^ 2) = (P1 * r + 2 * P2 * r ^ 2) / (P0 + P1 * r + P2 * r ^ 2) := by
  have hder : HasDerivAt (fun s ↦ P0 + P1 * r * exp s + P2 * r ^ 2 * exp (2 * s)) _ 0 :=
    (((hasDerivAt_id' _).exp.const_mul (P1 * r)).const_add P0).fun_add (((hasDerivAt_id' _).const_mul 2).exp.const_mul (P2 * r ^ 2))
  rw [hder.deriv]
  simp
  ring

/-- With no doubly negative defect, D_B = P0 + P1·r and m = P1·r/D_B, and the diffusivity with its first degeneracy correction, D_B·(1 + m·bb·(r − 1)), equals P0 + (1 − bb)·P1·r + bb·P1·r². This has the Boltzmann form with an apparent doubly negative coefficient bb·P1. -/
theorem corrected_diffusivity_quadratic_without_doubly_negative_defect (r P0 P1 bb : ℝ) (hr : 0 < r) (hP0 : 0 < P0) (hP1 : 0 < P1) (hbb : 0 < bb) :
    (P0 + P1 * r) * (1 + P1 * r / (P0 + P1 * r) * bb * (r - 1)) = P0 + (1 - bb) * P1 * r + bb * P1 * r ^ 2 := by
  field_simp
  ring

end DonorDiffusivityWithDegenerateElectronsThe
